import Mathlib

/-!
# Diffusion error in transpiration measurements of Si(OH)₄ vapour pressure

Carrier gas takes dilute Si(OH)₄ vapour from a saturated silica bed through a capillary of length L to a collector. The vapour also diffuses, with constant coefficient D. The gas velocity u is uniform and positive towards the collector, and the state is steady. At distance x from the inlet the concentration is profg; it is c0 at the inlet and g·c0 at the far end. The flux is u·profg − D·d(profg)/dx.

The apparent pressure credits the whole catch to the carrier stream. Two runs, the second at twice the flow of the first, have a vapour-free far end and the same equilibrium pressure p. With y = exp(−uL/D) for the slower run, their apparent pressures are p/(1 − y) and p/(1 − y²). As measured readings these are called a (slower run) and b (faster run), and pcor = a(2 − a/b) is the corrected pressure.
-/

open Real

namespace DiffusionErrorInTranspirationMeasurementsOf

/-- At the far end of the capillary, x = L, the concentration profile takes the value g·c0. -/
theorem concentration_profile_at_far_end (u D L c0 g : ℝ) (hu : 0 < u) (hD : 0 < D) (hL : 0 < L) (hc0 : 0 < c0) (hg : 0 < g)
    (hne : exp (u * L / D) - 1 ≠ 0) :
    c0 * (1 - (1 - g) * (exp (u * L / D) - 1) / (exp (u * L / D) - 1)) = g * c0 := by
  field_simp
  ring

/-- For the given concentration profile, the sum of carried and diffusive flux at any x > 0 has the relative excess (1 − g)/(exp(uL/D) − 1) over the flux u·c0. -/
theorem relative_flux_excess_of_profile (x u D L c0 g profg : ℝ) (hx : 0 < x) (hu : 0 < u) (hD : 0 < D) (hL : 0 < L)
    (hc0 : 0 < c0) (hg : 0 < g) (hne : exp (u * L / D) - 1 ≠ 0)
    (eprofg : profg = c0 * (1 - (1 - g) * (exp (u * x / D) - 1) / (exp (u * L / D) - 1))) :
    (u * profg - D * deriv (fun x ↦ c0 * (1 - (1 - g) * (exp (u * x / D) - 1) / (exp (u * L / D) - 1))) x) / (u * c0) - 1 = (1 - g) / (exp (u * L / D) - 1) := by
  subst eprofg
  have hder : HasDerivAt (fun x ↦ c0 * (1 - (1 - g) * (exp (u * x / D) - 1) / (exp (u * L / D) - 1))) _ x :=
    (((((((hasDerivAt_id' _).const_mul u).div_const D).exp.sub_const 1).const_mul (1 - g)).div_const (exp (u * L / D) - 1)).const_sub 1).const_mul c0
  rw [hder.deriv]
  field_simp
  ring

/-- Inserting the apparent pressures p/(1 − y) and p/(1 − y²) of the slower and the faster run into the correction formula gives back the equilibrium pressure p. -/
theorem two_flow_correction_recovers_equilibrium_pressure (y p : ℝ) (hy : 0 < y) (hp : 0 < p) (hne : 1 - y ≠ 0) (hne1 : p / (1 - y ^ 2) ≠ 0)
    (hne2 : 1 - y ^ 2 ≠ 0) :
    p / (1 - y) * (2 - p / (1 - y) / (p / (1 - y ^ 2))) = p := by
  field_simp
  ring

/-- The derivative of ln pcor with respect to ln a, at fixed b, is −2(a/b − 1)/(2 − a/b). -/
theorem log_sensitivity_to_slower_reading (a b pcor : ℝ) (ha : 0 < a) (hb : 0 < b) (hne : pcor ≠ 0) (hne1 : 2 - a / b ≠ 0)
    (epcor : pcor = a * (2 - a / b)) :
    a * deriv (fun a ↦ a * (2 - a / b)) a / pcor = (-2) * (a / b - 1) / (2 - a / b) := by
  subst epcor
  have hder : HasDerivAt (fun a ↦ a * (2 - a / b)) _ a :=
    (hasDerivAt_id' _).fun_mul (((hasDerivAt_id' _).div_const b).const_sub 2)
  rw [hder.deriv]
  field_simp
  ring

/-- The derivative of ln pcor with respect to ln b, at fixed a, is (a/b)/(2 − a/b). -/
theorem log_sensitivity_to_faster_reading (a b pcor : ℝ) (ha : 0 < a) (hb : 0 < b) (hne : pcor ≠ 0) (hne1 : 2 - a / b ≠ 0)
    (epcor : pcor = a * (2 - a / b)) :
    b * deriv (fun b ↦ a * (2 - a / b)) b / pcor = a / b / (2 - a / b) := by
  subst epcor
  have hder : HasDerivAt (fun b ↦ a * (2 - a / b)) _ b :=
    (((hasDerivAt_const _ a).fun_div (hasDerivAt_id' _) (by positivity)).const_sub 2).const_mul a
  rw [hder.deriv]
  field_simp
  ring

end DiffusionErrorInTranspirationMeasurementsOf
